import Mathlib

/-!
# Thouless's functional for two particle–hole pairs: completed square and derivatives

In linear response (the random-phase approximation) with real symmetric matrices A, B and amplitudes X, Y, put K = A − B, M = A + B, p = X − Y, q = X + Y. For positive definite K and M, the lowest excitation energy is the minimum of Thouless's functional ρ = (p·Kp + q·Mq)/(2|p·q|). Here there are two particle–hole pairs and the variables are positive reals, so p·q = aa·ba + ab·bb > 0.

In the completed square, wa and wb are the excitation energies of normal modes a and b; aa, ab are the coefficients of p, and ba, bb those of q, in these modes.

In the derivatives, p = (aa, ab) and q = (ba, bb); K has diagonal entries ea, eb and off-diagonal entry kap; M has diagonal entries wa, wb and off-diagonal entry w; rhos is the value of ρ.
-/

open Real

namespace ThoulessSFunctionalForTwoParticle

/-- For two normal modes, Thouless's functional minus the excitation energy wa equals [(wb − wa)(ab² + bb²) + wa((aa − ba)² + (ab − bb)²)]/(2 p·q). -/
theorem thouless_functional_sub_mode_energy_completed_square (wa wb aa ab ba bb : ℝ) (hwa : 0 < wa) (hwb : 0 < wb) (haa : 0 < aa) (hab : 0 < ab)
    (hba : 0 < ba) (hbb : 0 < bb) :
    (wa * (aa ^ 2 + ba ^ 2) + wb * (ab ^ 2 + bb ^ 2)) / (2 * (aa * ba + ab * bb)) - wa = ((wb - wa) * (ab ^ 2 + bb ^ 2) + wa * ((aa - ba) ^ 2 + (ab - bb) ^ 2)) / (2 * (aa * ba + ab * bb)) := by
  field_simp
  ring

/-- The partial derivative of Thouless's functional ρ with respect to aa, the first component of p, is the first component of (Kp − ρq)/(p·q). -/
theorem thouless_functional_deriv_first_p_component (w kap wa wb aa ab ba bb ea eb rhos : ℝ) (hw : 0 < w) (hkap : 0 < kap) (hwa : 0 < wa)
    (hwb : 0 < wb) (haa : 0 < aa) (hab : 0 < ab) (hba : 0 < ba) (hbb : 0 < bb) (hea : 0 < ea)
    (heb : 0 < eb)
    (erhos : rhos = (ea * aa ^ 2 + 2 * kap * aa * ab + eb * ab ^ 2 + wa * ba ^ 2 + 2 * w * ba * bb + wb * bb ^ 2) / (2 * (aa * ba + ab * bb))) :
    deriv (fun aa ↦ (ea * aa ^ 2 + 2 * kap * aa * ab + eb * ab ^ 2 + wa * ba ^ 2 + 2 * w * ba * bb + wb * bb ^ 2) / (2 * (aa * ba + ab * bb))) aa = (ea * aa + kap * ab - rhos * ba) / (aa * ba + ab * bb) := by
  subst erhos
  have hder : HasDerivAt (fun aa ↦ (ea * aa ^ 2 + 2 * kap * aa * ab + eb * ab ^ 2 + wa * ba ^ 2 + 2 * w * ba * bb + wb * bb ^ 2) / (2 * (aa * ba + ab * bb))) _ aa :=
    ((((((((hasDerivAt_id' _).fun_pow 2).const_mul ea).fun_add (((hasDerivAt_id' _).const_mul (2 * kap)).mul_const ab)).add_const (eb * ab ^ 2)).add_const (wa * ba ^ 2)).add_const (2 * w * ba * bb)).add_const (wb * bb ^ 2)).fun_div ((((hasDerivAt_id' _).mul_const ba).add_const (ab * bb)).const_mul 2) (by positivity)
  rw [hder.deriv]
  field_simp
  ring

/-- The partial derivative of Thouless's functional ρ with respect to bb, the second component of q, is the second component of (Mq − ρp)/(p·q). -/
theorem thouless_functional_deriv_second_q_component (w kap wa wb aa ab ba bb ea eb rhos : ℝ) (hw : 0 < w) (hkap : 0 < kap) (hwa : 0 < wa)
    (hwb : 0 < wb) (haa : 0 < aa) (hab : 0 < ab) (hba : 0 < ba) (hbb : 0 < bb) (hea : 0 < ea)
    (heb : 0 < eb)
    (erhos : rhos = (ea * aa ^ 2 + 2 * kap * aa * ab + eb * ab ^ 2 + wa * ba ^ 2 + 2 * w * ba * bb + wb * bb ^ 2) / (2 * (aa * ba + ab * bb))) :
    deriv (fun bb ↦ (ea * aa ^ 2 + 2 * kap * aa * ab + eb * ab ^ 2 + wa * ba ^ 2 + 2 * w * ba * bb + wb * bb ^ 2) / (2 * (aa * ba + ab * bb))) bb = (w * ba + wb * bb - rhos * ab) / (aa * ba + ab * bb) := by
  subst erhos
  have hder : HasDerivAt (fun bb ↦ (ea * aa ^ 2 + 2 * kap * aa * ab + eb * ab ^ 2 + wa * ba ^ 2 + 2 * w * ba * bb + wb * bb ^ 2) / (2 * (aa * ba + ab * bb))) _ bb :=
    ((((hasDerivAt_id' _).const_mul (2 * w * ba)).const_add (ea * aa ^ 2 + 2 * kap * aa * ab + eb * ab ^ 2 + wa * ba ^ 2)).fun_add (((hasDerivAt_id' _).fun_pow 2).const_mul wb)).fun_div ((((hasDerivAt_id' _).const_mul ab).const_add (aa * ba)).const_mul 2) (by positivity)
  rw [hder.deriv]
  field_simp
  ring

end ThoulessSFunctionalForTwoParticle
